import Mathlib

/-!
# Silicon etching in an SF₆/O₂ plasma: site balance, radical balances and the slope of the inverse etch rate

Silicon is etched in a steady, well-mixed SF₆/O₂ plasma with O₂ feed fraction yb. Atomic fluorine has density nF or Fb, atomic oxygen nO or Ob, SF₅ xb; r is the O/F density ratio. Oxygen blocks surface sites (blocked fraction th) at rate aO·nO·(1−th); fluorine clears them at aF·nF·th. The etch rate is kk·nF·(1−th), and Bs=aO/aF.

Gas-phase rates are gS·(1−yb) for SF₆→SF₅+F, bs·gS·(1−yb) for SF₆→SF₄+2F, gO·yb for O₂→2O, cr·xb·Fb for SF₅+F→SF₆, co·xb·Ob for SF₅+O→SOF₄+F, and first-order losses vF·Fb, vO·Ob. Coefficients are independent of yb; radical consumption by silicon is neglected.

Further, ks=co/cr, ss=gS/gO, rs=vO/vF. Both ub and us denote the share of SF₅ reacting with oxygen; gb and gs denote g(r)=yb/(1−yb). H=(1+gs)/(bs+us) is inversely proportional to the fluorine density, J=(1+Bs·r)·H to the etch rate, and Jps=dJ/dr. The abbreviations cs, ps, ds, qs are defined in the hypotheses.
-/

open Real

namespace SiliconEtchingInAnSfO

/-- At the blocked fraction th = aO·nO/(aO·nO + aF·nF), oxygen blocks sites at the same rate as fluorine clears them. -/
theorem blocked_fraction_balances_blocking_and_clearing (aO aF nO nF th : ℝ) (haO : 0 < aO) (haF : 0 < aF) (hnO : 0 < nO) (hnF : 0 < nF)
    (eth : th = aO * nO / (aO * nO + aF * nF)) :
    aO * nO * (1 - th) = aF * nF * th := by
  subst eth
  field_simp
  ring

/-- At the steady blocked fraction, the etch rate kk·nF·(1 − th) equals kk·nF/(1 + (aO/aF)·(nO/nF)). -/
theorem etch_rate_at_steady_blocked_fraction (aO aF nO nF kk th : ℝ) (haO : 0 < aO) (haF : 0 < aF) (hnO : 0 < nO) (hnF : 0 < nF)
    (hkk : 0 < kk) (eth : th = aO * nO / (aO * nO + aF * nF)) :
    kk * nF * (1 - th) = kk * nF / (1 + aO / aF * nO / nF) := by
  subst eth
  field_simp
  ring

/-- The given expressions for the feed fraction and the densities in terms of r satisfy the fluorine balance. Production by SF₆ dissociation and by SF₅ + O equals removal by recombination with SF₅ and by first-order loss. -/
theorem closed_forms_satisfy_fluorine_balance (gS gO vF vO cr co bs r ub gb yb Fb Ob xb : ℝ) (hgS : 0 < gS) (hgO : 0 < gO)
    (hvF : 0 < vF) (hvO : 0 < vO) (hcr : 0 < cr) (hco : 0 < co) (hbs : 0 < bs) (hr : 0 < r)
    (hne : cr * Fb + co * Ob ≠ 0) (eub : ub = co / cr * r / (1 + co / cr * r))
    (egb : gb = gS / gO * (ub / 2 + vO / vF * r * (bs + ub))) (eyb : yb = gb / (1 + gb))
    (eFb : Fb = 2 * gS * (1 - yb) * (bs + ub) / vF) (eOb : Ob = r * Fb)
    (exb : xb = gS * (1 - yb) / (cr * Fb + co * Ob)) :
    gS * (1 - yb) * (1 + 2 * bs) + co * xb * Ob = cr * xb * Fb + vF * Fb := by
  subst exb eOb eFb eyb egb eub
  field_simp
  ring

/-- The given expressions for the feed fraction and the densities in terms of r satisfy the oxygen balance. Production by O₂ dissociation equals removal by first-order loss and by reaction with SF₅. -/
theorem closed_forms_satisfy_oxygen_balance (gS gO vF vO cr co bs r ub gb yb Fb Ob xb : ℝ) (hgS : 0 < gS) (hgO : 0 < gO)
    (hvF : 0 < vF) (hvO : 0 < vO) (hcr : 0 < cr) (hco : 0 < co) (hbs : 0 < bs) (hr : 0 < r)
    (hne : cr * Fb + co * Ob ≠ 0) (eub : ub = co / cr * r / (1 + co / cr * r))
    (egb : gb = gS / gO * (ub / 2 + vO / vF * r * (bs + ub))) (eyb : yb = gb / (1 + gb))
    (eFb : Fb = 2 * gS * (1 - yb) * (bs + ub) / vF) (eOb : Ob = r * Fb)
    (exb : xb = gS * (1 - yb) / (cr * Fb + co * Ob)) :
    2 * gO * yb = vO * Ob + co * xb * Ob := by
  subst exb eOb eFb eyb egb eub
  field_simp
  ring

/-- For r > 0, the O₂/SF₆ feed ratio g(r) = ss·(us/2 + rs·r·(bs + us)), with us = ks·r/(1 + ks·r), has the derivative ss·(ks·(1/2 + rs·r)/(1 + ks·r)² + rs·(bs + us)) with respect to r. -/
theorem derivative_of_feed_ratio (bs r ks ss rs us : ℝ) (hbs : 0 < bs) (hr : 0 < r) (hks : 0 < ks) (hss : 0 < ss)
    (hrs : 0 < rs) (eus : us = ks * r / (1 + ks * r)) :
    deriv (fun r ↦ ss * (ks * r / (1 + ks * r) / 2 + rs * r * (bs + ks * r / (1 + ks * r)))) r = ss * (ks * (1 / 2 + rs * r) / (1 + ks * r) ^ 2 + rs * (bs + us)) := by
  subst eus
  have hder : HasDerivAt (fun r ↦ ss * (ks * r / (1 + ks * r) / 2 + rs * r * (bs + ks * r / (1 + ks * r)))) _ r :=
    (((((hasDerivAt_id' _).const_mul ks).fun_div (((hasDerivAt_id' _).const_mul ks).const_add 1) (by positivity)).div_const 2).fun_add (((hasDerivAt_id' _).const_mul rs).fun_mul ((((hasDerivAt_id' _).const_mul ks).fun_div (((hasDerivAt_id' _).const_mul ks).const_add 1) (by positivity)).const_add bs))).const_mul ss
  rw [hder.deriv]
  ring

/-- For r > 0, the scaled inverse fluorine density H = (1 + gs)/(bs + us) equals ps + qs/(bs + cs·r) + ss·rs·r. -/
theorem inverse_fluorine_density_partial_fractions (bs r ks ss rs cs us gs ps ds qs : ℝ) (hbs : 0 < bs) (hr : 0 < r) (hks : 0 < ks)
    (hss : 0 < ss) (hrs : 0 < rs) (ecs : cs = (1 + bs) * ks)
    (eus : us = ks * r / (1 + ks * r)) (egs : gs = ss * (us / 2 + rs * r * (bs + us)))
    (eps : ps = (1 + ss / 2) / (1 + bs)) (eds : ds = 1 - ss * bs / 2)
    (eqs : qs = ds / (1 + bs)) :
    (1 + gs) / (bs + us) = ps + qs / (bs + cs * r) + ss * rs * r := by
  subst eqs eds eps egs eus ecs
  field_simp
  ring

/-- For r > 0, the derivative of the scaled inverse etch rate J with respect to r is ss·rs + ps·Bs + 2·ss·rs·Bs·r − (ks·ds − qs·bs·Bs)/(bs + cs·r)². -/
theorem derivative_of_inverse_etch_rate (bs r ks ss rs Bs Jps cs ds ps qs : ℝ) (hbs : 0 < bs) (hr : 0 < r) (hks : 0 < ks)
    (hss : 0 < ss) (hrs : 0 < rs) (hBs : 0 < Bs)
    (eJps : Jps = deriv (fun r ↦ (1 + Bs * r) * (1 + ss * (ks * r / (1 + ks * r) / 2 + rs * r * (bs + ks * r / (1 + ks * r)))) / (bs + ks * r / (1 + ks * r))) r)
    (ecs : cs = (1 + bs) * ks) (eds : ds = 1 - ss * bs / 2)
    (eps : ps = (1 + ss / 2) / (1 + bs)) (eqs : qs = ds / (1 + bs)) :
    Jps = ss * rs + ps * Bs + 2 * ss * rs * Bs * r - (ks * ds - qs * bs * Bs) / (bs + cs * r) ^ 2 := by
  subst eqs eps eds ecs eJps
  have hder : HasDerivAt (fun r ↦ (1 + Bs * r) * (1 + ss * (ks * r / (1 + ks * r) / 2 + rs * r * (bs + ks * r / (1 + ks * r)))) / (bs + ks * r / (1 + ks * r))) _ r :=
    ((((hasDerivAt_id' _).const_mul Bs).const_add 1).fun_mul (((((((hasDerivAt_id' _).const_mul ks).fun_div (((hasDerivAt_id' _).const_mul ks).const_add 1) (by positivity)).div_const 2).fun_add (((hasDerivAt_id' _).const_mul rs).fun_mul ((((hasDerivAt_id' _).const_mul ks).fun_div (((hasDerivAt_id' _).const_mul ks).const_add 1) (by positivity)).const_add bs))).const_mul ss).const_add 1)).fun_div ((((hasDerivAt_id' _).const_mul ks).fun_div (((hasDerivAt_id' _).const_mul ks).const_add 1) (by positivity)).const_add bs) (by positivity)
  rw [hder.deriv]
  field_simp
  ring

/-- At r = 0, the derivative of the scaled inverse etch rate J with respect to r is (Bs − Bc)/bs, where Bc stands for ks·ds/bs − ss·rs·bs. -/
theorem slope_of_inverse_etch_rate_at_zero_oxygen (bs ks ss rs Bs ds : ℝ) (hbs : 0 < bs) (hks : 0 < ks) (hss : 0 < ss) (hrs : 0 < rs)
    (hBs : 0 < Bs) (hne : bs + ks * 0 / (1 + ks * 0) ≠ 0) (hne1 : 1 + ks * 0 ≠ 0)
    (eds : ds = 1 - ss * bs / 2) :
    deriv (fun r ↦ (1 + Bs * r) * (1 + ss * (ks * r / (1 + ks * r) / 2 + rs * r * (bs + ks * r / (1 + ks * r)))) / (bs + ks * r / (1 + ks * r))) 0 = (Bs - (ks * ds / bs - ss * rs * bs)) / bs := by
  subst eds
  have hder : HasDerivAt (fun r ↦ (1 + Bs * r) * (1 + ss * (ks * r / (1 + ks * r) / 2 + rs * r * (bs + ks * r / (1 + ks * r)))) / (bs + ks * r / (1 + ks * r))) _ 0 :=
    ((((hasDerivAt_id' _).const_mul Bs).const_add 1).fun_mul (((((((hasDerivAt_id' _).const_mul ks).fun_div (((hasDerivAt_id' _).const_mul ks).const_add 1) (by positivity)).div_const 2).fun_add (((hasDerivAt_id' _).const_mul rs).fun_mul ((((hasDerivAt_id' _).const_mul ks).fun_div (((hasDerivAt_id' _).const_mul ks).const_add 1) (by positivity)).const_add bs))).const_mul ss).const_add 1)).fun_div ((((hasDerivAt_id' _).const_mul ks).fun_div (((hasDerivAt_id' _).const_mul ks).const_add 1) (by positivity)).const_add bs) (by positivity)
  rw [hder.deriv]
  field_simp
  ring

end SiliconEtchingInAnSfO
